import Mathlib

/-!
# Bulk loss of interstitials and the apparent back-surface recombination velocity of a silicon wafer

Silicon self-interstitials diffuse steadily, with diffusivity Ds, across a wafer of thickness Ls, from the oxidizing front (scaled depth ξ=0) to the back (ξ=1), which absorbs their excess over equilibrium with recombination velocity ks. Uniformly distributed, independent spherical sinks of radius rs give a bulk lifetime ts. At distance r from a sink's centre, the excess relative to its far value is 1−rs/r.

Define bs=ks·Ls/Ds, ε=Ls²/(Ds·ts) and w=√ε, the thickness over the bulk diffusion length. The excess y, scaled by its back-face value, obeys d²y/dξ²=εy, with y=1 and dy/dξ=−bs at the back.

The following expressions are taken as given. The profile is y=cosh(w(1−ξ))+bs·sinh(w(1−ξ))/w. To first order, the front-to-back ratio R=y(0) is 1+bs+ε(1/2+bs/6), and the wafer's rear half contributes 3/8+bs/12 to the coefficient of ε. Ignoring bulk loss, one infers the apparent recombination velocity Ds(R−1)/Ls.
-/

open Real

namespace BulkLossOfInterstitialsAndThe

/-- At any distance r > 0 from a sink's centre, the sphere area 4πr² times the radial gradient of the relative excess 1 − rs/r equals 4π·rs, independent of r. -/
theorem sphere_area_times_gradient_around_sink (r rs : ℝ) (hr : 0 < r) (hrs : 0 < rs) :
    4 * π * r ^ 2 * deriv (fun r ↦ 1 - rs / r) r = 4 * π * rs := by
  have hder : HasDerivAt (fun r ↦ 1 - rs / r) _ r :=
    ((hasDerivAt_const _ rs).fun_div (hasDerivAt_id' _) (by positivity)).const_sub 1
  rw [hder.deriv]
  field_simp
  ring

/-- The rear half's contribution 3/8 + bs/12, divided by the whole first-order coefficient 1/2 + bs/6 of the front-to-back ratio, equals (9 + 2bs)/(12 + 4bs). -/
theorem rear_half_share_of_first_correction (bs : ℝ) (hbs : 0 < bs) :
    (3 / 8 + bs / 12) / (1 / 2 + bs / 6) = (9 + 2 * bs) / (12 + 4 * bs) := by
  field_simp
  ring

/-- With the first-order ratio inserted for R, the apparent recombination velocity Ds(R − 1)/Ls equals ks + Ls/(2ts) + ks·Ls²/(6Ds·ts). -/
theorem apparent_velocity_from_first_order_ratio (Ls Ds ks ts : ℝ) (hLs : 0 < Ls) (hDs : 0 < Ds) (hks : 0 < ks) (hts : 0 < ts) :
    Ds / Ls * (ks * Ls / Ds + Ls ^ 2 / (Ds * ts) * (1 / 2 + ks * Ls / (6 * Ds))) = ks + Ls / (2 * ts) + ks * Ls ^ 2 / (6 * Ds * ts) := by
  field_simp
  ring

/-- The closed-form profile of the scaled excess takes the value 1 at the back face, ξ = 1. -/
theorem scaled_excess_is_one_at_back_face (w bs : ℝ) (hw : 0 < w) (hbs : 0 < bs) :
    cosh (w * (1 - 1)) + bs * sinh (w * (1 - 1)) / w = 1 := by
  norm_num

/-- At the front face, ξ = 0, the closed-form profile takes the value cosh w + bs·sinh(w)/w, which is the front-to-back ratio R. -/
theorem scaled_excess_at_front_face (w bs : ℝ) (hw : 0 < w) (hbs : 0 < bs) :
    cosh (w * (1 - 0)) + bs * sinh (w * (1 - 0)) / w = cosh w + bs * sinh w / w := by
  ring

end BulkLossOfInterstitialsAndThe
